import Mathlib

/-!
# Activation entropy and enthalpy from a softening shear modulus

Self-diffusion in a crystal such as fcc silver proceeds by vacancies, at constant pressure. Its activation free energy, the sum of the free energies of vacancy formation and migration, is modelled as an elastic part proportional to the shear modulus plus a part independent of temperature. The shear modulus is taken to be linear in the temperature t: divided by its intercept at t = 0, it is 1 − b·t/Tx. Here Tx is the melting temperature, and b is minus the derivative of this modulus ratio with respect to t/Tx. G0 is the activation free energy at the intercept, and lm is the elastic fraction of it there. The activation free energy at temperature t is then G0·(1 − lm + lm·(1 − b·t/Tx)). All five quantities are taken as positive.
-/

open Real

namespace ActivationEntropyAndEnthalpyFromA

/-- The activation entropy, which is the negative temperature derivative of the modelled activation free energy, equals lm·b·G0/Tx. -/
theorem activation_entropy_of_linear_modulus (G0 lm b t Tx : ℝ) (hG0 : 0 < G0) (hlm : 0 < lm) (hb : 0 < b) (ht : 0 < t) (hTx : 0 < Tx) :
    -deriv (fun t ↦ G0 * (1 - lm + lm * (1 - b * t / Tx))) t = lm * b * G0 / Tx := by
  have hder : HasDerivAt (fun t ↦ G0 * (1 - lm + lm * (1 - b * t / Tx))) _ t :=
    ((((((hasDerivAt_id' _).const_mul b).div_const Tx).const_sub 1).const_mul lm).const_add (1 - lm)).const_mul G0
  rw [hder.deriv]
  ring

/-- The activation enthalpy, which is the modelled activation free energy minus t times its temperature derivative, equals the intercept value G0. -/
theorem activation_enthalpy_eq_intercept_free_energy (G0 lm b t Tx : ℝ) (hG0 : 0 < G0) (hlm : 0 < lm) (hb : 0 < b) (ht : 0 < t) (hTx : 0 < Tx) :
    G0 * (1 - lm + lm * (1 - b * t / Tx)) - t * deriv (fun t ↦ G0 * (1 - lm + lm * (1 - b * t / Tx))) t = G0 := by
  have hder : HasDerivAt (fun t ↦ G0 * (1 - lm + lm * (1 - b * t / Tx))) _ t :=
    ((((((hasDerivAt_id' _).const_mul b).div_const Tx).const_sub 1).const_mul lm).const_add (1 - lm)).const_mul G0
  rw [hder.deriv]
  ring

end ActivationEntropyAndEnthalpyFromA
